import Mathlib

/-!
# Second-order Jahn–Teller bending of an AH₃ radical and its anion

An AH₃ molecule with fixed bond lengths bends as A rises to height Q above the hydrogen plane. In the model, n independent electrons (n = 1 for the radical, n = 2 for the anion) occupy the lower mixture of the nonbonding a₂″ orbital and the antibonding a₁′ orbital. These orbitals are separated by the gap dl in the planar form and coupled by the matrix element fs·Q, and both diagonal elements shift by ½·kas·Q². The other electrons and the nuclei contribute ½·kcs·Q². Both species share these parameters.

The planar form is unstable when the Jahn–Teller parameter ηₙ = 2n·fs²/((kcs + n·kas)·dl) exceeds 1. The inversion barrier of the pyramid is then n·dl·(ηₙ − 1)²/(4ηₙ). The variable x stands for ηₙ, so (x − 1)²/x is the barrier in units of n·dl/4 when x > 1.
-/

open Real

namespace SecondOrderJahnTellerBendingOf

/-- For positive dl, fs, kcs and kas, the ratio η₂/η₁ of the anion's Jahn–Teller parameter to the radical's equals 1 + kcs/(kcs + 2·kas). -/
theorem anion_to_radical_jahn_teller_parameter_ratio (dl fs kcs kas : ℝ) (hdl : 0 < dl) (hfs : 0 < fs) (hkcs : 0 < kcs) (hkas : 0 < kas) :
    4 * fs ^ 2 / ((kcs + 2 * kas) * dl) / (2 * fs ^ 2 / ((kcs + kas) * dl)) = 1 + kcs / (kcs + 2 * kas) := by
  field_simp
  ring

/-- For x > 0, the factor (x − 1)²/x in the inversion barrier formula has derivative 1 − 1/x² with respect to the Jahn–Teller parameter x. -/
theorem derivative_of_inversion_barrier_factor (x : ℝ) (hx : 0 < x) :
    deriv (fun x ↦ (x - 1) ^ 2 / x) x = 1 - 1 / x ^ 2 := by
  have hder : HasDerivAt (fun x ↦ (x - 1) ^ 2 / x) _ x :=
    (((hasDerivAt_id' _).sub_const 1).fun_pow 2).fun_div (hasDerivAt_id' _) (by positivity)
  rw [hder.deriv]
  field_simp
  ring

end SecondOrderJahnTellerBendingOf
